import Mathlib

/-!
# Fractional occupation between a σ level and a π shell: energy gain and slope of the gap

In a Kohn–Sham model of Si₂ at fixed bond length, t electrons (0 ≤ t ≤ 1) are moved from a σ level to a π shell. By Janak's theorem, the energy E obeys dE/dt = g(t), where g = ε_π − ε_σ is the gap between the levels. Ds = g(0) is the gap at zero transfer, and Us = g(1) − g(0) is the slope of the chord joining the end gaps. Both integer fillings break the Aufbau rule when Ds < 0 < Ds + Us; the theorems assume only Us > 0.

The straight-line model g(t) = Ds + Us·t vanishes at t = −Ds/Us and gives E(t) − E(0) = Ds·t + Us·t²/2. The quadratic model subtracts 4·ss·t·(1 − t) from this gap, where ss = (g(0) + g(1))/2 − g(½) is the sag below the chord at half transfer.
-/

open Real

namespace FractionalOccupationBetweenALevelAnd

/-- For the straight-line gap with Us > 0, the energy gain E(0) − E(t) = −(Ds·t + Us·t²/2), evaluated at the level crossing t = −Ds/Us, equals Ds²/(2·Us). -/
theorem linear_gap_energy_gain_at_crossing (Ds Us : ℝ) (hUs : 0 < Us) :
    -(Ds * ((-Ds) / Us) + Us * ((-Ds) / Us) ^ 2 / 2) = Ds ^ 2 / (2 * Us) := by
  field_simp
  ring

/-- The derivative of the quadratic gap Ds + Us·t − 4·ss·t·(1 − t) with respect to the transfer t is Us − 4·ss + 8·ss·t. -/
theorem quadratic_gap_local_slope (t Ds ss Us : ℝ) (hUs : 0 < Us) :
    deriv (fun t ↦ Ds + Us * t - 4 * ss * t * (1 - t)) t = Us - 4 * ss + 8 * ss * t := by
  have hder : HasDerivAt (fun t ↦ Ds + Us * t - 4 * ss * t * (1 - t)) _ t :=
    (((hasDerivAt_id' _).const_mul Us).const_add Ds).fun_sub (((hasDerivAt_id' _).const_mul (4 * ss)).fun_mul ((hasDerivAt_id' _).const_sub 1))
  rw [hder.deriv]
  ring

end FractionalOccupationBetweenALevelAnd
